import Mathlib

/-!
# Steps toward the Lebowitz–Penrose bound on the convergence radius of the virial series

A classical fluid with pair potential φ at inverse temperature β has pressure given by βP = Σ bₙzⁿ (z the activity, b₁ = 1) and density ρ = z·d(βP)/dz. Any N particles have potential energy at least −NB, with B ≥ 0. Here u = exp(2βB), and C = ∫|exp(−βφ) − 1|d³r is finite and nonzero. Penrose's bound |bₙ| ≤ nⁿ⁻²uⁿ⁻²Cⁿ⁻¹/n! (n ≥ 2) is assumed.

The parameter w labels the circle uC|z| = w·exp(−w), 0 < w < 1, on which |ρ| ≥ m(w) = w[(1+u)exp(−w) − 1]/(u²C). A test series with u = 1 and all bₙ (n ≥ 2) negative and saturating Penrose's bound has Cρ = g(w) = w(2exp(−w) − 1) at Cz = w·exp(−w). The variable v stands for the position of the maximum of g, but is any positive number in the theorems.
-/

open Real

namespace StepsTowardTheLebowitzPenroseBound

/-- For w > 0, the scaled density g(w) = w(2exp(−w) − 1) of the test series has derivative g′(w) = 2(1 − w)exp(−w) − 1. -/
theorem deriv_test_series_density (w : ℝ) (hw : 0 < w) :
    deriv (fun w ↦ w * (2 * exp (-w) - 1)) w = 2 * (1 - w) * exp (-w) - 1 := by
  have hder : HasDerivAt (fun w ↦ w * (2 * exp (-w) - 1)) _ w :=
    (hasDerivAt_id' _).fun_mul (((hasDerivAt_id' _).fun_neg.exp.const_mul 2).sub_const 1)
  rw [hder.deriv]
  ring

/-- With x(w) = w·exp(−w) the scaled activity Cz, the expression g·x′/(x·g′) for the slope d(βP)/dρ of the test series equals (1 − w)g(w)/(w[2(1 − w)exp(−w) − 1]), for w > 0 and nonzero denominators. -/
theorem test_series_pressure_slope (w : ℝ) (hw : 0 < w) (hne : w * exp (-w) * deriv (fun w ↦ w * (2 * exp (-w) - 1)) w ≠ 0)
    (hne1 : w * (2 * (1 - w) * exp (-w) - 1) ≠ 0) :
    w * (2 * exp (-w) - 1) * deriv (fun w ↦ w * exp (-w)) w / (w * exp (-w) * deriv (fun w ↦ w * (2 * exp (-w) - 1)) w) = (1 - w) * w * (2 * exp (-w) - 1) / (w * (2 * (1 - w) * exp (-w) - 1)) := by
  have hder1 : HasDerivAt (fun w ↦ w * exp (-w)) _ w :=
    (hasDerivAt_id' _).fun_mul (hasDerivAt_id' _).fun_neg.exp
  have hder2 : HasDerivAt (fun w ↦ w * (2 * exp (-w) - 1)) _ w :=
    (hasDerivAt_id' _).fun_mul (((hasDerivAt_id' _).fun_neg.exp.const_mul 2).sub_const 1)
  rw [hder1.deriv, hder2.deriv]
  field_simp
  ring

/-- For positive w, u and C, the circle's radius |z| = w·exp(−w)/(uC), minus the bound (w − w·exp(−w))/(u²C) on the higher-order terms of the density, equals m(w) = w[(1+u)exp(−w) − 1]/(u²C). -/
theorem density_lower_bound_closed_form (w u C : ℝ) (hw : 0 < w) (hu : 0 < u) (hC : 0 < C) :
    w * exp (-w) / (u * C) - (w - w * exp (-w)) / (u ^ 2 * C) = w * ((1 + u) * exp (-w) - 1) / (u ^ 2 * C) := by
  field_simp
  ring

/-- For positive u, C and v, and with s = 2u/(1+u), the value of m at w = sv equals 2v/((1+u)C) times [1 − 2(1 − exp(−sv))/s]. -/
theorem density_lower_bound_at_rescaled_parameter (u C v : ℝ) (hu : 0 < u) (hC : 0 < C) (hv : 0 < v) :
    2 * u * v / (1 + u) * ((1 + u) * exp ((-2) * u * v / (1 + u)) - 1) / (u ^ 2 * C) = 2 * v / ((1 + u) * C) * (1 - 2 * (1 - exp ((-2) * u * v / (1 + u))) / (2 * u / (1 + u))) := by
  field_simp
  ring

/-- For positive u, C and v, the product of 2v/((1+u)C) and [1 − 2(1 − exp(−v))] equals 2g(v)/((1+u)C), the expression in the Lebowitz–Penrose bound. -/
theorem lebowitz_penrose_expression_in_terms_of_g (u C v : ℝ) (hu : 0 < u) (hC : 0 < C) (hv : 0 < v) :
    2 * v / ((1 + u) * C) * (1 - 2 * (1 - exp (-v))) = 2 * v * (2 * exp (-v) - 1) / ((1 + u) * C) := by
  ring

end StepsTowardTheLebowitzPenroseBound
